import Mathlib

/-!
# Thermal cumulants of an anharmonic bond: numerators and a derivative

The distance between two neighbouring atoms in a crystal changes by x, with all other atoms fixed. The potential is V(x) = ½kx² + k₃x³ with k > 0, and thermal averages ⟨…⟩ at temperature T are taken to first order in k₃. The mean is a = ⟨x⟩, the variance is σ², and the third cumulant is C₃ = ⟨x³⟩ − 3σ²a. The theorems contain one variable, z = exp(−ħω/(k_B T)), where ω is the harmonic angular frequency of the stretching motion. Two of them concern numerators that occur in C₃. The third concerns the function z/(1 + z)², through which the ratio aσ²/C₃ = (3/2)/(1 + 8z/(1 + z)²) depends on temperature for k₃ ≠ 0.
-/

open Real

namespace ThermalCumulantsOfAnAnharmonicBond

/-- With the common factor −k₃(ħω)²/(4k³(1 − z)²) taken out, the numerator of ⟨x³⟩ minus that of 3σ²a equals 2(1 + 10z + z²). -/
theorem third_moment_numerator_sub_mean_term (z : ℝ) (hz : 0 < z) :
    9 * (1 + 4 * z + z ^ 2) + 2 * (1 + z + z ^ 2) - 9 * (1 + z) ^ 2 = 2 * (1 + 10 * z + z ^ 2) := by
  ring

/-- With the common factor −k₃(ħω)²/(2k³(1 − z)²) taken out, the two terms of C₃ = −6k₃σ⁴/k + k₃(ħω)²/k³ have the numerators 3(1 + z)² and −2(1 − z)². Their sum is 1 + 10z + z². -/
theorem third_cumulant_numerator_from_variance_and_commutator_terms (z : ℝ) (hz : 0 < z) :
    3 * (1 + z) ^ 2 - 2 * (1 - z) ^ 2 = 1 + 10 * z + z ^ 2 := by
  ring

/-- For z > 0, the derivative of z/(1 + z)² with respect to z is (1 − z)/(1 + z)³. -/
theorem deriv_z_div_one_add_z_sq (z : ℝ) (hz : 0 < z) :
    deriv (fun z ↦ z / (1 + z) ^ 2) z = (1 - z) / (1 + z) ^ 3 := by
  have hder : HasDerivAt (fun z ↦ z / (1 + z) ^ 2) _ z :=
    (hasDerivAt_id' _).fun_div (((hasDerivAt_id' _).const_add 1).fun_pow 2) (by positivity)
  rw [hder.deriv]
  field_simp
  ring

end ThermalCumulantsOfAnAnharmonicBond
